import Mathlib

/-!
# Algebra of the single-particle Bohr–Weisskopf correction and the differential hyperfine anomaly

A spatially extended nuclear moment changes a j=1/2 electron's hyperfine constant from the point-dipole value A₀ to A=A₀(1−ε). For one nucleon (orbital angular momentum L, spin s, direction N, polar angle θ) outside a spherical core, the Bohr–Weisskopf formula ε = als·(ks+ze·(ks−kl)) + (1−als)·kl is taken as given. Here als is the moment's spin fraction and ze=(S−3·taus)/(2S) the asymmetry parameter; ks and kl are the nucleon-averaged fractional losses of direction-averaged electronic field and of orbital flux, relative to a uniform central field.

The nuclear spin I is written Is. At maximal projection, taus=⟨cosθ (s·N)⟩ and S=⟨s_z⟩, which is 1/2 for I=L+1/2 and Sm for I=L−1/2. The nucleon's spin and orbital g factors are gs, gl; the nucleus has gIp (I=L+1/2) or gIm (I=L−1/2).

Two isotopes have nuclear g factors g1, g2, corrections ε equal to e1, e2, and central electronic fields in ratio (1+dd):1.
-/

open Real

namespace AlgebraOfTheSingleParticleBohr

/-- For I = L + 1/2, given S = 1/2 and taus = 1/[4(I + 1)], the asymmetry parameter (S − 3·taus)/(2S) equals (2I − 1)/[4(I + 1)]. -/
theorem asymmetry_parameter_spin_parallel (Is taus : ℝ) (hIs : 0 < Is) (etaus : taus = 1 / (4 * (Is + 1))) :
    (1 / 2 - 3 * taus) / (2 * (1 / 2)) = (2 * Is - 1) / (4 * (Is + 1)) := by
  subst etaus
  field_simp
  ring

/-- For I = L − 1/2, given Sm = 2·taus − 1/2 and taus = 1/[4(I + 1)], the spin projection Sm equals −I/[2(I + 1)]. -/
theorem spin_projection_spin_antiparallel (Is taus Sm : ℝ) (hIs : 0 < Is) (etaus : taus = 1 / (4 * (Is + 1)))
    (eSm : Sm = 2 * taus - 1 / 2) :
    Sm = (-Is) / (2 * (Is + 1)) := by
  subst eSm etaus
  field_simp
  ring

/-- For I = L − 1/2, given Sm = 2·taus − 1/2 and taus = 1/[4(I + 1)], the asymmetry parameter (Sm − 3·taus)/(2·Sm) equals (2I + 3)/(4I). -/
theorem asymmetry_parameter_spin_antiparallel (Is taus Sm : ℝ) (hIs : 0 < Is) (hne : 2 * Sm ≠ 0) (etaus : taus = 1 / (4 * (Is + 1)))
    (eSm : Sm = 2 * taus - 1 / 2) :
    (Sm - 3 * taus) / (2 * Sm) = (2 * Is + 3) / (4 * Is) := by
  subst eSm etaus
  grind

/-- For I = L + 1/2, let gIp·I = gs/2 + gl·(I − 1/2), with gs and gl positive and distinct and gIp nonzero. Then the spin fraction of the moment, gs/(2·gIp·I), equals (gs/gIp)(gIp − gl)/(gs − gl). -/
theorem spin_fraction_from_g_factors_spin_parallel (Is gs gl gIp : ℝ) (hIs : 0 < Is) (hgs : 0 < gs) (hgl : 0 < gl) (hne : 2 * gIp * Is ≠ 0)
    (hne1 : gs - gl ≠ 0) (hne2 : gIp ≠ 0) (egIp : gIp = (gs / 2 + gl * (Is - 1 / 2)) / Is) :
    gs / (2 * gIp * Is) = gs / gIp * (gIp - gl) / (gs - gl) := by
  subst egIp
  field_simp
  ring

/-- For I = L − 1/2, let gIm·I = gs·Sm + gl·(I − Sm), with Sm the spin projection of this case, gs and gl positive and distinct, and gIm nonzero. Then the spin fraction of the moment, gs·Sm/(gIm·I), equals (gs/gIm)(gIm − gl)/(gs − gl). -/
theorem spin_fraction_from_g_factors_spin_antiparallel (Is gs gl taus Sm gIm : ℝ) (hIs : 0 < Is) (hgs : 0 < gs) (hgl : 0 < gl)
    (hne : gIm * Is ≠ 0) (hne1 : gs - gl ≠ 0) (hne2 : gIm ≠ 0)
    (etaus : taus = 1 / (4 * (Is + 1))) (eSm : Sm = 2 * taus - 1 / 2)
    (egIm : gIm = (gs * Sm + gl * (Is - Sm)) / Is) :
    gs * Sm / (gIm * Is) = gs / gIm * (gIm - gl) / (gs - gl) := by
  subst egIm eSm etaus
  field_simp
  ring

/-- For I = L + 1/2 and positive gs and gl, the moment relation gIp·I = gs/2 + gl·(I − 1/2) gives the nuclear g factor gIp = gl + (gs − gl)/(2I). -/
theorem nuclear_g_factor_spin_parallel (Is gs gl gIp : ℝ) (hIs : 0 < Is) (hgs : 0 < gs) (hgl : 0 < gl)
    (egIp : gIp = (gs / 2 + gl * (Is - 1 / 2)) / Is) :
    gIp = gl + (gs - gl) / (2 * Is) := by
  subst egIp
  field_simp
  ring

/-- For I = L − 1/2 and positive gs and gl, the moment relation gIm·I = gs·Sm + gl·(I − Sm), with Sm = 2·taus − 1/2 and taus = 1/[4(I + 1)], gives the nuclear g factor gIm = gl − (gs − gl)/[2(I + 1)]. -/
theorem nuclear_g_factor_spin_antiparallel (Is gs gl taus Sm gIm : ℝ) (hIs : 0 < Is) (hgs : 0 < gs) (hgl : 0 < gl)
    (etaus : taus = 1 / (4 * (Is + 1))) (eSm : Sm = 2 * taus - 1 / 2)
    (egIm : gIm = (gs * Sm + gl * (Is - Sm)) / Is) :
    gIm = gl - (gs - gl) / (2 * (Is + 1)) := by
  subst egIm eSm etaus
  field_simp
  ring

/-- For positive ks, kl, ze and als, the Bohr–Weisskopf expression als·(ks + ze·(ks − kl)) + (1 − als)·kl equals kl + als·(1 + ze)(ks − kl). -/
theorem bohr_weisskopf_correction_equivalent_form (ks kl ze als : ℝ) (hks : 0 < ks) (hkl : 0 < kl) (hze : 0 < ze) (hals : 0 < als) :
    als * (ks + ze * (ks - kl)) + (1 - als) * kl = kl + als * (1 + ze) * (ks - kl) := by
  ring

/-- With kl set to 3·ks/5, and for positive ks, ze and als, the Bohr–Weisskopf expression equals ks·[als·(1 + 2·ze/5) + 3(1 − als)/5]. -/
theorem bohr_weisskopf_correction_for_kl_three_fifths_ks (ks ze als : ℝ) (hks : 0 < ks) (hze : 0 < ze) (hals : 0 < als) :
    als * (ks + ze * (ks - 3 * ks / 5)) + (1 - als) * 3 * ks / 5 = ks * (als * (1 + 2 * ze / 5) + 3 * (1 - als) / 5) := by
  ring

/-- For hyperfine constants A₁ and A₂ in the ratio g1·(1 + dd)(1 − e1) to g2·(1 − e2), the differential anomaly A₁·g2/(A₂·g1) − 1 equals (e2 − e1)/(1 − e2) + dd·(1 − e1)/(1 − e2). Here g1, g2, e1, e2 and dd are positive and e2 ≠ 1. -/
theorem differential_anomaly_of_two_isotopes (g1 g2 e1 e2 dd : ℝ) (hg1 : 0 < g1) (hg2 : 0 < g2) (he1 : 0 < e1) (he2 : 0 < e2)
    (hdd : 0 < dd) (hne : g2 * (1 - e2) * g1 ≠ 0) (hne1 : 1 - e2 ≠ 0) :
    g1 * (1 + dd) * (1 - e1) * g2 / (g2 * (1 - e2) * g1) - 1 = (e2 - e1) / (1 - e2) + dd * (1 - e1) / (1 - e2) := by
  field_simp
  ring

/-- The differential anomaly for equal central fields, (1 − e1)/(1 − e2) − 1, minus its first-order value e2 − e1 equals e2·(e2 − e1)/(1 − e2). Here e1 and e2 are positive and e2 ≠ 1. -/
theorem differential_anomaly_remainder_beyond_first_order (e1 e2 : ℝ) (he1 : 0 < e1) (he2 : 0 < e2) (hne : 1 - e2 ≠ 0) :
    (1 - e1) / (1 - e2) - 1 - (e2 - e1) = e2 * (e2 - e1) / (1 - e2) := by
  field_simp
  ring

end AlgebraOfTheSingleParticleBohr
